import Mathlib

/-!
# Supply current of a charge pump as a function of its number of stages

A charge pump raises a supply voltage to a constant, higher output voltage through x stages with equal capacitors and ideal switches. Every charge transfer is complete, and the drivers of the bottom plates run from the same supply and swing over its full voltage. Each bottom plate has a parasitic capacitance to ground, equal to a times the pump capacitance of one stage; top-plate parasitics are zero. The output voltage divided by the supply voltage, minus 1, is m0. The pump capacitance is resized for each x so that the pump delivers the same load current at the same output voltage, which requires x > m0. The supply current divided by the load current is then 1 + x + a·x²/(x − m0), with x treated as a real number. G denotes this ratio at x stages.
-/

open Real

namespace SupplyCurrentOfAChargePump

/-- The derivative of the ratio of supply current to load current with respect to the number of stages x is 1 + a − a·m0²/(x − m0)². -/
theorem deriv_current_ratio_wrt_stage_number (x a m0 : ℝ) (hx : 0 < x) (ha : 0 < a) (hm0 : 0 < m0) (hne : x - m0 ≠ 0)
    (hne1 : (x - m0) ^ 2 ≠ 0) :
    deriv (fun x ↦ 1 + x + a * x ^ 2 / (x - m0)) x = 1 + a - a * m0 ^ 2 / (x - m0) ^ 2 := by
  have hder : HasDerivAt (fun x ↦ 1 + x + a * x ^ 2 / (x - m0)) _ x :=
    ((hasDerivAt_id' _).const_add 1).fun_add ((((hasDerivAt_id' _).fun_pow 2).const_mul a).fun_div ((hasDerivAt_id' _).sub_const m0) hne)
  rw [hder.deriv]
  field_simp
  ring

/-- For m0·(1 + s) stages, with s = √(a/(1 + a)), the ratio of supply current to load current equals 1 + m0·(1 + s)/(1 − s). -/
theorem current_ratio_at_stationary_stage_number (a m0 : ℝ) (ha : 0 < a) (hm0 : 0 < m0) (hne : m0 * (1 + √(a / (1 + a))) - m0 ≠ 0)
    (hne1 : 1 - √(a / (1 + a)) ≠ 0) :
    1 + m0 * (1 + √(a / (1 + a))) + a * (m0 * (1 + √(a / (1 + a)))) ^ 2 / (m0 * (1 + √(a / (1 + a))) - m0) = 1 + m0 * (1 + √(a / (1 + a))) / (1 - √(a / (1 + a))) := by
  grind

/-- Going from x to x + 1 stages changes the ratio of supply current to load current by 1 + a − a·m0²/((x − m0)·(x + 1 − m0)). -/
theorem current_ratio_change_on_adding_a_stage (x a m0 G : ℝ) (hx : 0 < x) (ha : 0 < a) (hm0 : 0 < m0) (hne : x - m0 ≠ 0)
    (hne1 : x + 1 - m0 ≠ 0) (hne2 : (x - m0) * (x + 1 - m0) ≠ 0)
    (eG : G = 1 + x + a * x ^ 2 / (x - m0)) :
    1 + (x + 1) + a * (x + 1) ^ 2 / (x + 1 - m0) - G = 1 + a - a * m0 ^ 2 / ((x - m0) * (x + 1 - m0)) := by
  subst eG
  field_simp
  ring

end SupplyCurrentOfAChargePump
